import Mathlib

/-!
# Partition function of seven particles with statistics parameter ξ, and parabolic extrapolation to fermions

N non-interacting particles of equal mass and spin projection at inverse temperature β have the partition function Z_N(ξ) = (1/N!) Σ_P ξ^(N−c(P)) Tr(P·e^(−βH)), where H is the Hamiltonian and c(P) counts the cycles of the permutation P. Bosons have ξ = 1, fermions ξ = −1. With z_l = Σ_i e^(−lβε_i) for orbital energies ε_i, the recursion N·Z_N = Σ_{l=1…N} ξ^(l−1)·z_l·Z_(N−l), with Z_0 = 1, is taken as a premise.

Throughout, x is ξ. In the first theorem, p1,…,p7 are z_1,…,z_7, F2,…,F7 are 2!·Z_2,…,7!·Z_7, and A is the explicit polynomial for 7!·Z_7. For a non-degenerate lowest orbital, each e^(lβε_0)·z_l tends to 1 as β → ∞; Q is the resulting limit of 7!·e^(7βε_0)·Z_7. In the last theorem, p1, p2, p3 instead denote the coefficients of a parabola p1 + p2·ξ + p3·ξ² used to extrapolate the energy.
-/

open Real

namespace PartitionFunctionOfSevenParticlesWith

/-- For positive z_1,…,z_7, the recursion carried up to seven particles gives 7!·Z_7 as the explicit polynomial A of degree six in ξ, with constant term z_1⁷ and leading term 720·z_7·ξ⁶. -/
theorem recursion_gives_seven_particle_polynomial (x p1 p2 p3 p4 p5 p6 p7 A F2 F3 F4 F5 F6 F7 : ℝ) (hp1 : 0 < p1) (hp2 : 0 < p2)
    (hp3 : 0 < p3) (hp4 : 0 < p4) (hp5 : 0 < p5) (hp6 : 0 < p6) (hp7 : 0 < p7)
    (eA : A = p1 ^ 7 + 21 * p2 * p1 ^ 5 * x + (70 * p3 * p1 ^ 4 + 105 * p2 ^ 2 * p1 ^ 3) * x ^ 2 + (210 * p4 * p1 ^ 3 + 420 * p3 * p2 * p1 ^ 2 + 105 * p2 ^ 3 * p1) * x ^ 3 + (504 * p5 * p1 ^ 2 + 630 * p4 * p2 * p1 + 280 * p3 ^ 2 * p1 + 210 * p3 * p2 ^ 2) * x ^ 4 + (840 * p6 * p1 + 504 * p5 * p2 + 420 * p4 * p3) * x ^ 5 + 720 * p7 * x ^ 6)
    (eF2 : F2 = p1 * p1 + x * p2) (eF3 : F3 = p1 * F2 + 2 * x * p2 * p1 + 2 * x ^ 2 * p3)
    (eF4 : F4 = p1 * F3 + 3 * x * p2 * F2 + 6 * x ^ 2 * p3 * p1 + 6 * x ^ 3 * p4)
    (eF5 : F5 = p1 * F4 + 4 * x * p2 * F3 + 12 * x ^ 2 * p3 * F2 + 24 * x ^ 3 * p4 * p1 + 24 * x ^ 4 * p5)
    (eF6 : F6 = p1 * F5 + 5 * x * p2 * F4 + 20 * x ^ 2 * p3 * F3 + 60 * x ^ 3 * p4 * F2 + 120 * x ^ 4 * p5 * p1 + 120 * x ^ 5 * p6)
    (eF7 : F7 = p1 * F6 + 6 * x * p2 * F5 + 30 * x ^ 2 * p3 * F4 + 120 * x ^ 3 * p4 * F3 + 360 * x ^ 4 * p5 * F2 + 720 * x ^ 5 * p6 * p1 + 720 * x ^ 6 * p7) :
    F7 = A := by
  subst eF7 eF6 eF5 eF4 eF3 eF2 eA
  ring

/-- With every z_l replaced by 1, the polynomial for 7!·Z_7 equals (1 + ξ)(1 + 2ξ)(1 + 3ξ)(1 + 4ξ)(1 + 5ξ)(1 + 6ξ). -/
theorem seven_particle_polynomial_factorises_at_unit_orbital_sums (x Q : ℝ)
    (eQ : Q = (1 + x) * (1 + 2 * x) * (1 + 3 * x) * (1 + 4 * x) * (1 + 5 * x) * (1 + 6 * x)) :
    1 ^ 7 + 21 * 1 * 1 ^ 5 * x + (70 * 1 * 1 ^ 4 + 105 * 1 ^ 2 * 1 ^ 3) * x ^ 2 + (210 * 1 * 1 ^ 3 + 420 * 1 * 1 * 1 ^ 2 + 105 * 1 ^ 3 * 1) * x ^ 3 + (504 * 1 * 1 ^ 2 + 630 * 1 * 1 * 1 + 280 * 1 ^ 2 * 1 + 210 * 1 * 1 ^ 2) * x ^ 4 + (840 * 1 * 1 + 504 * 1 * 1 + 420 * 1 * 1) * x ^ 5 + 720 * 1 * x ^ 6 = Q := by
  subst eQ
  ring

/-- For a parabola p1 + p2·ξ + p3·ξ² with positive coefficients, the values at ξ = 0, 1/2 and 1, summed with the weights 6, −8 and 3, give its value p1 − p2 + p3 at the fermionic point ξ = −1. -/
theorem three_point_weights_give_parabola_at_fermionic_point (p1 p2 p3 : ℝ) (hp1 : 0 < p1) (hp2 : 0 < p2) (hp3 : 0 < p3) :
    6 * p1 - 8 * (p1 + p2 / 2 + p3 / 4) + 3 * (p1 + p2 + p3) = p1 - p2 + p3 := by
  ring

end PartitionFunctionOfSevenParticlesWith
